import Mathlib

/-!
# Voltage drop along the storage channel of a split-gate cell

The storage channel of a split-gate cell (width W, length L, gate capacitance per area C, mobility μ, gate overdrive U, drain voltage V_D<U) carries a steady current I>0 in the gradual-channel approximation. With headroom H=U−V_D and S=√(2IL/(μCW)), its voltage drop at constant mobility is H(√(1+y)−1), where y=S²/H² is proportional to I.

With a limiting drift velocity v_s, the current at channel potential V and field E is WC(U−V)μE/(1+μE/v_s). For b=I/(WCv_s) below H, the drop is then √((H−b)²+S²)−(H−b).

In the identity for the current, j is I, k is μCW and a is U−b−V, so that a+b=U−V and kb/j=μ/v_s. In the derivative with respect to b, a is instead the headroom H, and s is S.
-/

open Real

namespace VoltageDropAlongTheStorageChannel

/-- For y > 0, the drop in units of the headroom, f(y) = √(1+y) − 1, taken to be nonzero, satisfies y·f′(y)/f(y) = (1 + 1/√(1+y))/2. The left side is the derivative of ln f with respect to ln y. -/
theorem logarithmic_sensitivity_of_scaled_drop (y : ℝ) (hy : 0 < y) (hne : √(1 + y) - 1 ≠ 0) :
    y * deriv (fun y ↦ √(1 + y) - 1) y / (√(1 + y) - 1) = (1 + 1 / √(1 + y)) / 2 := by
  have hder : HasDerivAt (fun y ↦ √(1 + y) - 1) _ y :=
    (((hasDerivAt_id' _).const_add 1).sqrt (by positivity)).sub_const 1
  rw [hder.deriv]
  grind

/-- For positive a, b, k and j, inserting the field E = j/(ka), which is the constant-mobility field with the overdrive lowered by b, into the velocity-limited current k(a+b)E/(1 + kbE/j) gives exactly j. -/
theorem shifted_overdrive_field_reproduces_current (a b k j : ℝ) (ha : 0 < a) (hb : 0 < b) (hk : 0 < k) (hj : 0 < j) :
    k * (a + b) * (j / (k * a)) / (1 + k * b * (j / (k * a)) / j) = j := by
  field_simp

/-- At fixed positive a and s, the derivative of the velocity-limited drop √((a−b)² + s²) − (a−b) with respect to the overdrive shift b, evaluated at b = 0, equals 1 − a/√(a² + s²). -/
theorem velocity_limited_drop_slope_at_zero_shift (a s : ℝ) (ha : 0 < a) (hs : 0 < s) :
    deriv (fun b ↦ √((a - b) ^ 2 + s ^ 2) - (a - b)) 0 = 1 - a / √(a ^ 2 + s ^ 2) := by
  have hder : HasDerivAt (fun b ↦ √((a - b) ^ 2 + s ^ 2) - (a - b)) _ 0 :=
    (((((hasDerivAt_id' _).const_sub a).fun_pow 2).add_const (s ^ 2)).sqrt (by positivity)).fun_sub ((hasDerivAt_id' _).const_sub a)
  rw [hder.deriv]
  ring

end VoltageDropAlongTheStorageChannel
